import Mathlib

/-!
# Equivalent thickness and gate capacitance of an oxidised layered semiconductor

The top pr layers of a layered semiconductor oxidise at fixed area, retaining all metal; r is the oxide-to-semiconductor volume ratio per metal atom, kk the oxide's relative permittivity. Each layer adds equivalent oxide thickness ℓ ∝ r/kk. A fixed series thickness t₀ gives gate capacitance C = C₀/(1+s), with s = pr·ℓ/t₀; the oxide alone has C₀/s. In kk-derivatives, a is the crossover permittivity (s = a/kk); in pr-derivatives (pr continuous), a = ℓ/t₀.

At fixed polarisability α per metal atom, the Clausius–Mossotti relation gives kk = (v+2)/(v−1), where v is oxide volume per metal atom divided by α/(3ε₀); equivalent thickness is then proportional to v(v−1)/(v+2).

In the oxide-to-channel ratio, th is the consumed fraction of the film. For terraces, th is the area fraction with pr+1 converted layers, the rest having pr; their capacitances add with area weights.
-/

open Real

namespace EquivalentThicknessAndGateCapacitanceOf

/-- With a fraction th of the film consumed, the ratio of oxide thickness to remaining channel thickness, r·th/(1−th), equals r/(1−th) − r. -/
theorem oxide_to_channel_thickness_ratio (r th : ℝ) (hr : 0 < r) (hth : 0 < th) (hne : 1 - th ≠ 0) :
    r * th / (1 - th) = r / (1 - th) - r := by
  field_simp
  ring

/-- The two-term form 1 − s falls short of C/C₀ = 1/(1+s) by exactly the fraction s². -/
theorem small_s_capacitance_form_relative_shortfall (s : ℝ) (hs : 0 < s) :
    1 - (1 - s) / (1 / (1 + s)) = s ^ 2 := by
  field_simp
  ring

/-- The two-term form (1 − 1/s)/s falls short of C/C₀ = 1/(1+s) by exactly the fraction 1/s². -/
theorem large_s_capacitance_form_relative_shortfall (s : ℝ) (hs : 0 < s) :
    1 - (1 - 1 / s) / s / (1 / (1 + s)) = 1 / s ^ 2 := by
  field_simp
  ring

/-- For C/C₀ = 1/(1+s) with s = a/kk, the local exponent ∂ln C/∂ln kk equals s/(1+s). -/
theorem capacitance_exponent_in_permittivity (a kk : ℝ) (ha : 0 < a) (hkk : 0 < kk) :
    kk * deriv (fun kk ↦ log (1 / (1 + a / kk))) kk = a / kk / (1 + a / kk) := by
  have hder : HasDerivAt (fun kk ↦ log (1 / (1 + a / kk))) _ kk :=
    ((hasDerivAt_const _ 1).fun_div (((hasDerivAt_const _ a).fun_div (hasDerivAt_id' _) (by positivity)).const_add 1) (by positivity)).log (by positivity)
  rw [hder.deriv]
  field_simp
  ring

/-- For C/C₀ = 1/(1+s) with s = a·pr, the negative local exponent −∂ln C/∂ln pr equals s/(1+s). -/
theorem capacitance_exponent_in_layer_count (a pr : ℝ) (ha : 0 < a) (hpr : 0 < pr) :
    (-pr) * deriv (fun pr ↦ log (1 / (1 + a * pr))) pr = a * pr / (1 + a * pr) := by
  have hder : HasDerivAt (fun pr ↦ log (1 / (1 + a * pr))) _ pr :=
    ((hasDerivAt_const _ 1).fun_div (((hasDerivAt_id' _).const_mul a).const_add 1) (by positivity)).log (by positivity)
  rw [hder.deriv]
  field_simp
  ring

/-- Substituting the reduced volume v = (kk+2)/(kk−1) into the Clausius–Mossotti expression (v+2)/(v−1) returns the permittivity kk. -/
theorem clausius_mossotti_volume_gives_back_permittivity (kk : ℝ) (hkk : 0 < kk) (hne : (kk + 2) / (kk - 1) - 1 ≠ 0) (hne1 : kk - 1 ≠ 0) :
    ((kk + 2) / (kk - 1) + 2) / ((kk + 2) / (kk - 1) - 1) = kk := by
  field_simp
  ring

/-- The factor v(v−1)/(v+2), which carries the volume dependence of the equivalent thickness at fixed polarisability, equals v − 3 + 6/(v+2). -/
theorem equivalent_thickness_volume_factor_decomposition (v : ℝ) (hv : 0 < v) :
    v * (v - 1) / (v + 2) = v - 3 + 6 / (v + 2) := by
  field_simp
  ring

/-- The equivalent thickness of the terraced oxide in units of ℓ, the area-weighted harmonic mean of pr and pr+1, equals the mean layer count pr + th minus th(1−th)/(pr+1−th). -/
theorem terraced_oxide_equivalent_thickness (pr th : ℝ) (hpr : 0 < pr) (hth : 0 < th) (hne : (1 - th) / pr + th / (pr + 1) ≠ 0)
    (hne1 : pr + 1 - th ≠ 0) :
    1 / ((1 - th) / pr + th / (pr + 1)) = pr + th - th * (1 - th) / (pr + 1 - th) := by
  grind

/-- When half the area has pr+1 converted layers and half has pr, the oxide's equivalent thickness falls short of the mean-count value ℓ(pr + 1/2) by the fraction 1/(2·pr+1)². -/
theorem terrace_relative_deficit_at_half_coverage (pr : ℝ) (hpr : 0 < pr) (hne : ((1 - 1 / 2) / pr + 1 / 2 / (pr + 1)) * (pr + 1 / 2) ≠ 0) :
    1 - 1 / (((1 - 1 / 2) / pr + 1 / 2 / (pr + 1)) * (pr + 1 / 2)) = 1 / (2 * pr + 1) ^ 2 := by
  field_simp
  ring

end EquivalentThicknessAndGateCapacitanceOf
